import Mathlib

/-!
# Discriminants for the band edges of biased bilayer graphene with unequal site energies

Two graphene sheets lie in Bernal stacking, with atom B₁ of the upper sheet directly above atom A₂ of the lower one. The hopping g > 0 joins these two atoms; other interlayer hoppings are left out. The site energies are u/2 for A₁ and B₁, −u/2 + d/2 for A₂ and −u/2 − d/2 for B₂. Thus u is the mean energy of the upper sheet minus that of the lower, and d is the energy of A₂ minus that of B₂. The electron energy is w. With x = (ħvk)², where v is the velocity of a single sheet and k the distance in wavevector from the valley centre, the bands obey

[(w − u/2)² − x]·[(w + u/2)² − d²/4 − x] = g²(w − u/2)(w + u/2 + d/2).

This condition is a premise; it is quadratic in x.
-/

open Real

namespace DiscriminantsForTheBandEdgesOf

/-- The discriminant of the band condition, taken as a quadratic equation in x, equals a quadratic polynomial in the energy w with leading coefficient 4(g² + u²). -/
theorem discriminant_in_x_eq_quadratic_in_energy (w u d g : ℝ) (hg : 0 < g) :
    ((w - u / 2) ^ 2 - (w + u / 2) ^ 2 + d ^ 2 / 4) ^ 2 + 4 * g ^ 2 * (w - u / 2) * (w + u / 2 + d / 2) = 4 * (g ^ 2 + u ^ 2) * w ^ 2 + d * (2 * g ^ 2 - u * d) * w + d ^ 4 / 16 - g ^ 2 * u * (u + d) := by
  ring

/-- The quadratic polynomial 4(g² + u²)w² + d(2g² − ud)w + d⁴/16 − g²u(u + d) in the energy w has a discriminant that factors as 4g²(u + d/2)²(4(g² + u²) − d²). Here u + d/2 is the energy of A₁ minus that of B₂. -/
theorem discriminant_in_energy_factorization (u d g : ℝ) (hg : 0 < g) :
    (d * (2 * g ^ 2 - u * d)) ^ 2 - 16 * (g ^ 2 + u ^ 2) * (d ^ 4 / 16 - g ^ 2 * u * (u + d)) = 4 * g ^ 2 * (u + d / 2) ^ 2 * (4 * (g ^ 2 + u ^ 2) - d ^ 2) := by
  ring

end DiscriminantsForTheBandEdgesOf
